import Mathlib

/-!
# Critical pressure ratio of a two-phase release in the omega model

A liquid–vapour mixture flows steadily and isentropically, homogeneous and in equilibrium, from rest in a reservoir (pressure p₀, specific volume v₀) through a converging passage. At pressure p, r = p/p₀ is the pressure ratio. The omega model gives the specific volume ratio ph = v/v₀ = 1 + w(1/r − 1), where w is the parameter ω > 0. Jr = (1 − w)(1 − r) − w log r is the integral of v/v₀ over the pressure ratio from r to 1, so the velocity u obeys u²/2 = p₀v₀·Jr. Fr is the value at r of the function F whose root is the critical pressure ratio, where the mass flux u/v is greatest. The variable y is a positive number, taken as 1/√ω when bounding this root from below, and log is the natural logarithm.
-/

open Real

namespace CriticalPressureRatioOfATwo

/-- For r > 0 and ω > 0, the combination r²(v/v₀)² − 2ω·Jr equals the expanded form F(r) = r² + (ω² − 2ω)(1 − r)² + 2ω² log r + 2ω²(1 − r). -/
theorem critical_ratio_function_expansion (r w Fr Jr ph : ℝ) (hr : 0 < r) (hw : 0 < w)
    (eFr : Fr = r ^ 2 + (w ^ 2 - 2 * w) * (1 - r) ^ 2 + 2 * w ^ 2 * log r + 2 * w ^ 2 * (1 - r))
    (eJr : Jr = (1 - w) * (1 - r) - w * log r) (eph : ph = 1 + w * (1 / r - 1)) :
    r ^ 2 * ph ^ 2 - 2 * w * Jr = Fr := by
  subst eph eJr eFr
  field_simp
  ring

/-- For ω = 1 and r > 0, the expanded form of F(r) reduces to 1 + 2 log r. -/
theorem critical_ratio_function_at_omega_one (r : ℝ) (hr : 0 < r) :
    r ^ 2 + (1 ^ 2 - 2 * 1) * (1 - r) ^ 2 + 2 * 1 ^ 2 * log r + 2 * 1 ^ 2 * (1 - r) = 1 + 2 * log r := by
  ring

/-- For y > 0, the derivative of log(1 + y) − 2y/(2 + y) with respect to y is y²/((1 + y)(2 + y)²). -/
theorem deriv_log_one_add_sub_rational (y : ℝ) (hy : 0 < y) :
    deriv (fun y ↦ log (1 + y) - 2 * y / (2 + y)) y = y ^ 2 / ((1 + y) * (2 + y) ^ 2) := by
  have hder : HasDerivAt (fun y ↦ log (1 + y) - 2 * y / (2 + y)) _ y :=
    (((hasDerivAt_id' _).const_add 1).log (by positivity)).fun_sub (((hasDerivAt_id' _).const_mul 2).fun_div ((hasDerivAt_id' _).const_add 2) (by positivity))
  rw [hder.deriv]
  field_simp
  ring

end CriticalPressureRatioOfATwo
